import Mathlib

/-!
# Algebraic steps on one-electron self-correlation in the B95, PKZB and TPSS meta-GGAs

The meta-GGAs B95, PKZB and TPSS are examined for one-electron self-correlation, in atomic units. nup, ndn are spin densities. eFull, eUp, eDn are PBE correlation energies per electron of both channels together, spin-up alone and spin-down alone; with spin-down empty, eFull = eUp. Cs is the coefficient C of PKZB and TPSS, ds the TPSS constant d. zz is τW/τ, von Weizsäcker over orbital kinetic-energy density; zdn is its spin-down counterpart. den is hydrogen's ground-state density at radius r, tauW its τW. In PBE, expw = e^w with w = −ε_unif/(γφ³), and yy = (β/γ)t²/(e^w − 1), with uniform-gas correlation ε_unif, spin factor φ, scaled gradient t and constants β, γ. In the B95 identity, ss = c_ss·χ², with constant c_ss and χ = |∇n|/n^(4/3) for density n. In the kinetic-excess identity, ss = τ − τW and nn = τW.
-/

open Real

namespace AlgebraicStepsOnOneElectronSelf

/-- For positive expw and yy, the argument 1 − (1 − 1/expw)/(1 + yy + yy²) of the logarithm in the PBE correlation energy equals [1 + yy(expw − 1)(1 + yy)/(1 + yy + yy²)]/expw. -/
theorem pbe_logarithm_argument_two_forms (expw yy : ℝ) (hexpw : 0 < expw) (hyy : 0 < yy) :
    (1 + yy * (expw - 1) * (1 + yy) / (1 + yy + yy ^ 2)) / expw = 1 - (1 - 1 / expw) / (1 + yy + yy ^ 2) := by
  field_simp
  ring

/-- With both spin channels occupied and all ratios τW/τ set to zero, as in a uniform gas, the PKZB correlation energy per electron equals the PBE value eFull, for any Cs. -/
theorem pkzb_equals_pbe_at_zero_ratios (nup ndn Cs eFull eUp eDn : ℝ) (hnup : 0 < nup) (hndn : 0 < ndn) :
    eFull * (1 + Cs * 0 ^ 2) - (1 + Cs) * (0 ^ 2 * nup * eUp + 0 ^ 2 * ndn * eDn) / (nup + ndn) = eFull := by
  ring

/-- With both spin channels occupied and τW/τ set to zero, the TPSS correlation energy per electron equals the PBE value eFull, for any Cs and ds. Here eUp and eDn are arbitrary and stand for the TPSS channel terms, each the larger of the single-channel PBE value and eFull. -/
theorem tpss_equals_pbe_at_zero_ratio (nup ndn Cs ds eFull eUp eDn : ℝ) (hnup : 0 < nup) (hndn : 0 < ndn) :
    (eFull * (1 + Cs * 0 ^ 2) - (1 + Cs) * 0 ^ 2 * (nup * eUp + ndn * eDn) / (nup + ndn)) * (1 + ds * (eFull * (1 + Cs * 0 ^ 2) - (1 + Cs) * 0 ^ 2 * (nup * eUp + ndn * eDn) / (nup + ndn)) * 0 ^ 3) = eFull := by
  ring

/-- With an empty spin-down channel, the PKZB correlation energy per electron reduces to eUp(1 − zz²), independent of Cs, zdn and eDn. -/
theorem pkzb_with_empty_spin_down_channel (nup Cs eUp eDn zz zdn : ℝ) (hnup : 0 < nup) (hzz : 0 < zz) (hzdn : 0 < zdn)
    (hne : nup + 0 ≠ 0) :
    eUp * (1 + Cs * zz ^ 2) - (1 + Cs) * (zz ^ 2 * nup * eUp + zdn ^ 2 * 0 * eDn) / (nup + 0) = eUp * (1 - zz ^ 2) := by
  field_simp
  ring

/-- With an empty spin-down channel, the revised PKZB energy per electron that enters TPSS reduces to eUp(1 − zz²), independent of Cs and eDn. -/
theorem revised_pkzb_with_empty_spin_down_channel (nup Cs eUp eDn zz : ℝ) (hnup : 0 < nup) (hzz : 0 < zz) (hne : nup + 0 ≠ 0) :
    eUp * (1 + Cs * zz ^ 2) - (1 + Cs) * zz ^ 2 * (nup * eUp + 0 * eDn) / (nup + 0) = eUp * (1 - zz ^ 2) := by
  field_simp
  ring

/-- With an empty spin-down channel, the TPSS correlation energy per electron reduces to eUp(1 − zz²)[1 + ds·eUp(1 − zz²)zz³], independent of Cs and eDn. -/
theorem tpss_with_empty_spin_down_channel (nup Cs ds eUp eDn zz : ℝ) (hnup : 0 < nup) (hzz : 0 < zz) (hne : nup + 0 ≠ 0) :
    (eUp * (1 + Cs * zz ^ 2) - (1 + Cs) * zz ^ 2 * (nup * eUp + 0 * eDn) / (nup + 0)) * (1 + ds * (eUp * (1 + Cs * zz ^ 2) - (1 + Cs) * zz ^ 2 * (nup * eUp + 0 * eDn) / (nup + 0)) * zz ^ 3) = eUp * (1 - zz ^ 2) * (1 + ds * eUp * (1 - zz ^ 2) * zz ^ 3) := by
  field_simp
  ring

/-- For the hydrogen ground-state density den = e^(−2r)/π, the von Weizsäcker kinetic-energy density, the squared radial derivative of the density divided by 8·den, equals den/2 at every r > 0. -/
theorem hydrogen_weizsaecker_density_is_half_density (r den tauW : ℝ) (hr : 0 < r) (eden : den = exp ((-2) * r) / π)
    (etauW : tauW = (deriv (fun r ↦ exp ((-2) * r) / π) r) ^ 2 / (8 * den)) :
    tauW = den / 2 := by
  subst etauW eden
  have hder : HasDerivAt (fun r ↦ exp ((-2) * r) / π) _ r :=
    ((hasDerivAt_id' _).const_mul (-2)).exp.div_const π
  rw [hder.deriv]
  field_simp
  ring

/-- For positive ss = c_ss·χ², the gradient denominator (1 + ss)² of the B95 same-spin term, minus 4·ss, equals the square (1 − ss)². -/
theorem b95_gradient_denominator_minus_linear_term_is_square (ss : ℝ) (hss : 0 < ss) :
    (1 + ss) ^ 2 - 4 * ss = (1 - ss) ^ 2 := by
  ring

/-- For positive nn = τW and positive kinetic excess ss = τ − τW, the ratio z = τW/τ = nn/(nn + ss) satisfies 1 − z² = (1 + z)(τ − τW)/τ. -/
theorem one_minus_ratio_squared_via_kinetic_excess (ss nn : ℝ) (hss : 0 < ss) (hnn : 0 < nn) :
    1 - (nn / (nn + ss)) ^ 2 = (1 + nn / (nn + ss)) * ss / (nn + ss) := by
  field_simp
  ring

/-- When both spin channels have the same density nup and the same single-channel PBE energy eUp, and all ratios τW/τ equal 1, the PKZB correlation energy per electron is (1 + Cs)(eFull − eUp). -/
theorem pkzb_with_equal_spin_channels_at_unit_ratios (nup Cs eFull eUp : ℝ) (hnup : 0 < nup) :
    eFull * (1 + Cs * 1 ^ 2) - (1 + Cs) * 1 ^ 2 * (nup * eUp + nup * eUp) / (nup + nup) = (1 + Cs) * (eFull - eUp) := by
  field_simp

end AlgebraicStepsOnOneElectronSelf
